import Mathlib

/-!
# Upper ion energy in atomic layer etching at fixed residue and bulk leakage

In atomic layer etching, ions of energy E clear a modified layer with yield ym = Aₘ(√E−√Eₘ) and sputter the bulk with yield A₀(√E−√E₀). Each yield vanishes below its threshold, and 0 < Eₘ < E₀. The surface starts fully modified, clearing is proportional to coverage, and bulk sputtering counts over the full dose. With u the number of ions delivered per site, the modified coverage is exp(−ym·u).

Write z = √E, bm = √Eₘ and b0 = √E₀. For E > E₀, reaching the residual coverage p removes ℓ∞(z−b0)/(z−bm) bulk atoms per site, called the leak, where ℓ∞ = ln(1/p)·A₀/Aₘ. The number qq is the allowed leak divided by ℓ∞. For qq < 1, the highest energy E_max that reaches p within this allowance has √E_max = (b0−qq·bm)/(1−qq). The theorems are calculus and algebra steps concerning these expressions.
-/

open Real

namespace UpperIonEnergyInAtomicLayer

/-- The derivative of the coverage exp(−ym·u) with respect to the dose per site u is −ym times the coverage. -/
theorem coverage_decay_rate_proportional_to_coverage (u ym : ℝ) (hu : 0 < u) (hym : 0 < ym) :
    deriv (fun u ↦ exp ((-ym) * u)) u = (-ym) * exp ((-ym) * u) := by
  have hder : HasDerivAt (fun u ↦ exp ((-ym) * u)) _ u :=
    ((hasDerivAt_id' _).const_mul (-ym)).exp
  rw [hder.deriv]
  ring

/-- For z ≠ bm, the leak in units of ℓ∞, (z − b0)/(z − bm), has the derivative (b0 − bm)/(z − bm)² with respect to z, the square root of the ion energy. -/
theorem deriv_normalized_leak_wrt_sqrt_energy (z b0 bm : ℝ) (hz : 0 < z) (hb0 : 0 < b0) (hbm : 0 < bm) (hne : z - bm ≠ 0)
    (hne1 : (z - bm) ^ 2 ≠ 0) :
    deriv (fun z ↦ (z - b0) / (z - bm)) z = (b0 - bm) / (z - bm) ^ 2 := by
  have hder : HasDerivAt (fun z ↦ (z - b0) / (z - bm)) _ z :=
    ((hasDerivAt_id' _).sub_const b0).fun_div ((hasDerivAt_id' _).sub_const bm) hne
  rw [hder.deriv]
  ring

/-- At z = (b0 − qq·bm)/(1 − qq), the expression for √E_max, the normalized leak (z − b0)/(z − bm) equals the normalized allowance qq, provided both denominators are nonzero. -/
theorem normalized_leak_at_upper_energy_eq_allowance (b0 bm qq : ℝ) (hb0 : 0 < b0) (hbm : 0 < bm) (hqq : 0 < qq)
    (hne : (b0 - qq * bm) / (1 - qq) - bm ≠ 0) (hne1 : 1 - qq ≠ 0) :
    ((b0 - qq * bm) / (1 - qq) - b0) / ((b0 - qq * bm) / (1 - qq) - bm) = qq := by
  grind

/-- For qq ≠ 1, the expression for √E_max equals b0, the square root of the bulk threshold, plus qq·(b0 − bm)/(1 − qq). -/
theorem sqrt_upper_energy_as_offset_from_bulk_threshold (b0 bm qq : ℝ) (hb0 : 0 < b0) (hbm : 0 < bm) (hqq : 0 < qq) (hne : 1 - qq ≠ 0) :
    (b0 - qq * bm) / (1 - qq) = b0 + qq * (b0 - bm) / (1 - qq) := by
  field_simp
  ring

/-- For qq ≠ 1, the expression for √E_max equals bm, the square root of the modified layer's threshold, plus (b0 − bm)/(1 − qq). -/
theorem sqrt_upper_energy_as_offset_from_layer_threshold (b0 bm qq : ℝ) (hb0 : 0 < b0) (hbm : 0 < bm) (hqq : 0 < qq) (hne : 1 - qq ≠ 0) :
    (b0 - qq * bm) / (1 - qq) = bm + (b0 - bm) / (1 - qq) := by
  field_simp
  ring

/-- For qq ≠ 1, the expression for √E_max has the derivative (b0 − bm)/(1 − qq)² with respect to the normalized allowance qq. -/
theorem deriv_sqrt_upper_energy_wrt_normalized_allowance (b0 bm qq : ℝ) (hb0 : 0 < b0) (hbm : 0 < bm) (hqq : 0 < qq) (hne : 1 - qq ≠ 0)
    (hne1 : (1 - qq) ^ 2 ≠ 0) :
    deriv (fun qq ↦ (b0 - qq * bm) / (1 - qq)) qq = (b0 - bm) / (1 - qq) ^ 2 := by
  have hder : HasDerivAt (fun qq ↦ (b0 - qq * bm) / (1 - qq)) _ qq :=
    (((hasDerivAt_id' _).mul_const bm).const_sub b0).fun_div ((hasDerivAt_id' _).const_sub 1) hne
  rw [hder.deriv]
  ring

end UpperIonEnergyInAtomicLayer
